import Mathlib

/-!
# Lifetime of an amorphous pocket: first correction to a linear interface velocity

An amorphous sphere of radius r crystallises in a crystal at temperature T. With interface energy γ, excess free energy g_v per volume and atomic volume Ω, each crystallising atom releases x = aa·s in units of k_BT, where aa = Ωg_v/(k_BT), s = 1 + rk/r and rk is the length 2γ/g_v. Atoms cross the interface by activated jumps with a constant prefactor, a fraction b of the released energy lowering the forward barrier. The forward rate is proportional to exp(bx); by detailed balance, the backward rate is exp(−x) times the forward rate. The interface velocity is proportional to their difference f(x). The lifetime times the flat-interface velocity is the integral over r of h(aa·s)/(s·h(aa)), where h(x) = x/f(x) = 1 + (1/2 − b)x + …. A linear velocity law gives the integrand 1/s.
-/

open Real

namespace LifetimeOfAnAmorphousPocketFirst

/-- For positive x and b, the forward rate exp(bx) minus the backward rate exp(bx)·exp(−x), both without their common prefactor, equals exp(bx)(1 − exp(−x)). -/
theorem forward_minus_backward_rate_factorises (x b : ℝ) (hx : 0 < x) (hb : 0 < b) :
    exp (b * x) - exp (b * x) * exp (-x) = exp (b * x) * (1 - exp (-x)) := by
  ring

/-- For positive s and b, with h(x) replaced by 1 + (1/2 − b)x, the lifetime integrand h(aa·s)/(s·h(aa)) has derivative (1/2 − b)(1 − 1/s) with respect to aa at aa = 0. -/
theorem first_order_coefficient_of_truncated_lifetime_integrand (s b : ℝ) (hs : 0 < s) (hb : 0 < b) (hne : s * (1 + (1 / 2 - b) * 0) ≠ 0) :
    deriv (fun aa ↦ (1 + (1 / 2 - b) * aa * s) / (s * (1 + (1 / 2 - b) * aa))) 0 = (1 / 2 - b) * (1 - 1 / s) := by
  have hder : HasDerivAt (fun aa ↦ (1 + (1 / 2 - b) * aa * s) / (s * (1 + (1 / 2 - b) * aa))) _ 0 :=
    ((((hasDerivAt_id' _).const_mul (1 / 2 - b)).mul_const s).const_add 1).fun_div ((((hasDerivAt_id' _).const_mul (1 / 2 - b)).const_add 1).const_mul s) (by positivity)
  rw [hder.deriv]
  field_simp
  ring

/-- For positive r and rk, the factor 1 − 1/s with s = 1 + rk/r equals rk/(r + rk). -/
theorem curvature_factor_in_terms_of_radius (r rk : ℝ) (hr : 0 < r) (hrk : 0 < rk) :
    1 - 1 / (1 + rk / r) = rk / (r + rk) := by
  field_simp
  ring

end LifetimeOfAnAmorphousPocketFirst
